import Mathlib

/-!
# Anomalous dimension and running coupling of the N-component φ⁴ theory in 4 − ε dimensions

Consider the critical action S = ∫dᵈr [½(∇φ)² + (g₀/4!)(φ²)²] with g₀ > 0, in dimensional regularisation with minimal subtraction. The field has n > 0 components, and d = 4 − ε, with ε > 0 written ep. The dimensionless renormalised coupling u at momentum scale μ is defined by g₀ = 16π²μ^ε u[1 + O(u)].

The premises are the two-loop field renormalisation Z = 1 − (n+2)u²/(36ε) and the one-loop flow μ du/dμ = −εu + bu² at fixed g₀, where b = (n+8)/3. The anomalous dimension is η = μ d ln Z/dμ, and ustar = 3ε/(n+8) is the nonzero fixed point of the flow. For a momentum p < μ, L = ln(μ/p) > 0; v > 0 is the coupling at scale μ, and uL is the running coupling at momentum p.
-/

open Real

namespace AnomalousDimensionAndRunningCouplingOf

/-- The u-derivative of the pole term −(n+2)u²/(36ε) of Z, multiplied by the leading term −εu of the flow, equals (n+2)u²/18. This is the leading-order anomalous dimension η(u), in which ε has cancelled. -/
theorem leading_anomalous_dimension_from_field_renormalisation (ep n u : ℝ) (hep : 0 < ep) (hn : 0 < n) (hu : 0 < u) :
    deriv (fun u ↦ (-(n + 2)) * u ^ 2 / (36 * ep)) u * ((-ep) * u) = (n + 2) * u ^ 2 / 18 := by
  have hder : HasDerivAt (fun u ↦ (-(n + 2)) * u ^ 2 / (36 * ep)) _ u :=
    (((hasDerivAt_id' _).fun_pow 2).const_mul (-(n + 2))).div_const (36 * ep)
  rw [hder.deriv]
  field_simp
  ring

/-- At the fixed point ustar = 3ε/(n+8), the leading-order anomalous dimension (n+2)·ustar²/18 equals (n+2)ε²/[2(n+8)²]. -/
theorem leading_anomalous_dimension_at_fixed_point (ep n ustar : ℝ) (hep : 0 < ep) (hn : 0 < n) (eustar : ustar = 3 * ep / (n + 8)) :
    (n + 2) * ustar ^ 2 / 18 = (n + 2) * ep ^ 2 / (2 * (n + 8) ^ 2) := by
  subst eustar
  field_simp
  ring

/-- Where its denominator is nonzero, the running coupling uL = v/[e^(−εL) + bv(1 − e^(−εL))/ε], with b = (n+8)/3, satisfies the one-loop flow equation −d(uL)/dL = −ε·uL + b·uL². -/
theorem running_coupling_solves_one_loop_flow (ep n L v b uL : ℝ) (hep : 0 < ep) (hn : 0 < n) (hL : 0 < L) (hv : 0 < v)
    (hne : exp ((-ep) * L) + b * v * (1 - exp ((-ep) * L)) / ep ≠ 0)
    (hne1 : exp ((-ep) * L) + (n + 8) / 3 * v * (1 - exp ((-ep) * L)) / ep ≠ 0)
    (eb : b = (n + 8) / 3)
    (euL : uL = v / (exp ((-ep) * L) + b * v * (1 - exp ((-ep) * L)) / ep)) :
    -deriv (fun L ↦ v / (exp ((-ep) * L) + (n + 8) / 3 * v * (1 - exp ((-ep) * L)) / ep)) L = (-ep) * uL + b * uL ^ 2 := by
  subst euL eb
  have hder : HasDerivAt (fun L ↦ v / (exp ((-ep) * L) + (n + 8) / 3 * v * (1 - exp ((-ep) * L)) / ep)) _ L :=
    (hasDerivAt_const _ v).fun_div (((hasDerivAt_id' _).const_mul (-ep)).exp.fun_add (((((hasDerivAt_id' _).const_mul (-ep)).exp.const_sub 1).const_mul ((n + 8) / 3 * v)).div_const ep)) hne1
  rw [hder.deriv]
  field_simp
  ring

end AnomalousDimensionAndRunningCouplingOf
